import Mathlib

/-!
# Kane band: density of states and Boltzmann factor

An isotropic conduction band obeys the Kane relation E(1 + al·E) = H²k²/(2M). Here E is the energy measured from the band edge, k the wave number, M the band-edge mass, H the reduced Planck constant and al > 0 the non-parabolicity coefficient, an inverse energy. In two dimensions, k is the in-plane wave number of a single subband and E starts at its edge. Densities of states include both spin directions. The electrons are independent and in thermal equilibrium at temperature T with Fermi level μ.

The symbol y has two meanings. In the theorem on the three-dimensional density of states, y = al·E. In the theorem on occupations, y = exp((μ − E)/(k_B T)) is the Boltzmann factor, with k_B the Boltzmann constant, and 1/(1 + 1/y) is the Fermi function.
-/

open Real

namespace KaneBandDensityOfStatesAnd

/-- In two dimensions, the number of states per unit area below energy E is k²/(2π), with k² taken from the Kane relation. Its derivative with respect to E is the density of states M(1 + 2·al·E)/(πH²). -/
theorem deriv_kane_state_count_2d (al E M H : ℝ) (hal : 0 < al) (hE : 0 < E) (hM : 0 < M) (hH : 0 < H) :
    deriv (fun E ↦ 2 * M * E * (1 + al * E) / H ^ 2 / (2 * π)) E = M / (π * H ^ 2) * (1 + 2 * al * E) := by
  have hder : HasDerivAt (fun E ↦ 2 * M * E * (1 + al * E) / H ^ 2 / (2 * π)) _ E :=
    ((((hasDerivAt_id' _).const_mul (2 * M)).fun_mul (((hasDerivAt_id' _).const_mul al).const_add 1)).div_const (H ^ 2)).div_const (2 * π)
  rw [hder.deriv]
  ring

/-- The factor √(1 + y)·(1 + 2y), which multiplies the parabolic density of states in three dimensions, has the derivative (5 + 6y)/(2√(1 + y)) with respect to y = al·E. -/
theorem deriv_kane_dos_factor_3d (y : ℝ) (hy : 0 < y) :
    deriv (fun y ↦ √(1 + y) * (1 + 2 * y)) y = (5 + 6 * y) / (2 * √(1 + y)) := by
  have hder : HasDerivAt (fun y ↦ √(1 + y) * (1 + 2 * y)) _ y :=
    (((hasDerivAt_id' _).const_add 1).sqrt (by positivity)).fun_mul (((hasDerivAt_id' _).const_mul 2).const_add 1)
  rw [hder.deriv]
  field_simp
  rw [Real.sq_sqrt (by positivity)]
  ring

/-- The Boltzmann factor minus the Fermi function equals the product of the two. -/
theorem boltzmann_sub_fermi_eq_boltzmann_mul_fermi (y : ℝ) (hy : 0 < y) :
    y - 1 / (1 + 1 / y) = y / (1 + 1 / y) := by
  field_simp
  ring

end KaneBandDensityOfStatesAnd
